import Mathlib

/-!
# Algebraic steps in multigrid convergence estimates for Poisson's equation

Multigrid solves −∇²u=f on a cube with zero boundary values, using Jacobi sweeps of weight 1/2, full weighting and linear interpolation. The following results are taken as given.

In one dimension with n intervals, mode k has x=sin²(kπ/(2n)), and ν sweeps give the two-grid eigenvalue λ_ν=x(1−x)^ν+(1−x)x^ν; y stands for x(1−x).

In dd dimensions, a V-cycle with mm sweeps before and mm after the coarse-grid correction multiplies the error's energy norm by at most δ=3·dd/(3·dd+2·mm).

For grid spacing hh, ε=(√3/2)·hh·‖f‖ bounds the energy-norm difference between the discrete solution and the interpolated one of spacing 2·hh. Full multigrid with r V-cycles per level has qs=δ^r; for qs<1/2, its iteration error is at most βε, with β=qs/(1−2·qs).

For an electron density ρ in atomic units, f=4πρ, and ε²/(8π) bounds the difference between the Hartree energies on these two grids.
-/

open Real

namespace AlgebraicStepsInMultigridConvergenceEstimates

/-- For x > 0, the two-grid eigenvalue with two sweeps, λ₂ = x(1−x)² + (1−x)x², equals 1/4 − (x − 1/2)². -/
theorem two_sweep_eigenvalue_completed_square (x : ℝ) (hx : 0 < x) :
    x * (1 - x) ^ 2 + (1 - x) * x ^ 2 = 1 / 4 - (x - 1 / 2) ^ 2 := by
  ring

/-- For x > 0, the two-grid eigenvalue with four sweeps, λ₄ = x(1−x)⁴ + (1−x)x⁴, factors as x(1−x)(1 − 3x(1−x)). -/
theorem four_sweep_eigenvalue_factorization (x : ℝ) (hx : 0 < x) :
    x * (1 - x) ^ 4 + (1 - x) * x ^ 4 = x * (1 - x) * (1 - 3 * x * (1 - x)) := by
  ring

/-- For y > 0, the four-sweep eigenvalue in the form y(1 − 3y) equals 1/12 − 3(y − 1/6)². -/
theorem four_sweep_eigenvalue_completed_square (y : ℝ) (hy : 0 < y) :
    y * (1 - 3 * y) = 1 / 12 - 3 * (y - 1 / 6) ^ 2 := by
  ring

/-- For positive dd and mm, the V-cycle contraction bound δ = 3·dd/(3·dd + 2·mm) satisfies 3·dd·(1 − δ) = 2·mm·δ. -/
theorem v_cycle_contraction_bound_satisfies_balance_equation (dd mm : ℝ) (hdd : 0 < dd) (hmm : 0 < mm) :
    3 * dd * (1 - 3 * dd / (3 * dd + 2 * mm)) = 2 * mm * 3 * dd / (3 * dd + 2 * mm) := by
  field_simp
  ring

/-- For positive qs ≠ 1/2, the constant β = qs/(1 − 2·qs) satisfies qs·(1 + 2β) = β, the fixed-point equation of the level-to-level error recursion in full multigrid. -/
theorem full_multigrid_error_constant_is_fixed_point (qs : ℝ) (hqs : 0 < qs) (hne : 1 - 2 * qs ≠ 0) :
    qs * (1 + 2 * qs / (1 - 2 * qs)) = qs / (1 - 2 * qs) := by
  grind

/-- For hh > 0, the coefficient of ‖ρ‖² in the Hartree energy bound ε²/(8π), with ε = (√3/2)·hh·4π‖ρ‖, simplifies to 3π·hh²/2. -/
theorem hartree_energy_difference_bound_coefficient (hh : ℝ) (hhh : 0 < hh) :
    (√3 * hh * 4 * π / 2) ^ 2 / (8 * π) = 3 * π * hh ^ 2 / 2 := by
  field_simp
  rw [Real.sq_sqrt (by positivity)]
  ring

end AlgebraicStepsInMultigridConvergenceEstimates
